import Mathlib

/-!
# Total gauge variance from the mean squares of a crossed study

Several probe cards each measure the same p transistor test sites, n times per site. A reading is a constant plus independent, normally distributed site, card, site–card interaction and repeat effects with mean zero. The card, interaction and repeat effects have variances vO, vI and vE. Their sum is the total gauge variance, the variance of one reading at a fixed site effect.

LO, LI and LE are the mean squares for cards, interaction and repeats. Their expected values are taken as vE + n·vI + p·n·vO, vE + n·vI and vE. The corresponding estimates of the variances are (LO − LI)/(p·n) for cards, (LI − LE)/n for the interaction and LE for repeats.
-/

open Real

namespace TotalGaugeVarianceFromTheMean

/-- The estimates of the card, interaction and repeat variances add up to a weighted sum of the three mean squares, with weights 1/(p·n), (p − 1)/(p·n) and (n − 1)/n. -/
theorem sum_of_variance_estimates_eq_weighted_mean_squares (LO LI LE p n : ℝ) (hLO : 0 < LO) (hLI : 0 < LI) (hLE : 0 < LE) (hp : 0 < p) (hn : 0 < n) :
    (LO - LI) / (p * n) + (LI - LE) / n + LE = (LO + (p - 1) * LI + p * (n - 1) * LE) / (p * n) := by
  field_simp
  ring

/-- The same weighted sum, taken with the expected mean squares, equals the total gauge variance vO + vI + vE. -/
theorem weighted_expected_mean_squares_eq_total_gauge_variance (vO vI vE p n : ℝ) (hvO : 0 < vO) (hvI : 0 < vI) (hvE : 0 < vE) (hp : 0 < p) (hn : 0 < n) :
    (vE + n * vI + p * n * vO + (p - 1) * (vE + n * vI) + p * (n - 1) * vE) / (p * n) = vO + vI + vE := by
  field_simp
  ring

end TotalGaugeVarianceFromTheMean
